import Mathlib

/-!
# Finite-size levels of the multichannel Kondo fixed point

A local spin s ≤ k/2 couples antiferromagnetically to k identical conduction channels in a wire of length l and electron velocity v. Energies are in units of πħv/l. Free-electron states form towers of charge Q and spin j, whose lowest level is Q²/(4k) + j(j+1)/(k+2) plus a flavour energy. For one added electron, Q = 1, j = 1/2 and the flavour energy is (k²−1)/(2k(k+2)). The Affleck–Ludwig fusion rule is a premise: charge and flavour stay, while j becomes j′ = |j−s|, …, min(j+s, k−j−s). For s = 1/2 the fused ground level has energy 3/(4(k+2)).

In the theorems, ef is the whole energy of a free level before fusion, j its spin, x the charge Q, and d the phase shift δ of a scattering potential, positive for attraction, which moves a level by −x·d/π. All variables are taken as positive reals.
-/

open Real

namespace FiniteSizeLevelsOfTheMultichannel

/-- The charge, spin and flavour energies of one added electron sum to 1/2 for any number of channels k. -/
theorem one_electron_energy_parts_sum_to_half (k : ℝ) (hk : 0 < k) :
    1 / (4 * k) + 3 / (4 * (k + 2)) + (k ^ 2 - 1) / (2 * k * (k + 2)) = 1 / 2 := by
  field_simp
  ring

/-- When fusion with a local spin 1/2 takes the tower spin from j to j + 1/2, the free level ef becomes ef + j/(k+2), measured from the fused ground level. -/
theorem fused_level_when_spin_rises_by_half (j k ef : ℝ) (hj : 0 < j) (hk : 0 < k) (hef : 0 < ef) :
    ef + ((j + 1 / 2) * (j + 3 / 2) - j * (j + 1) - 3 / 4) / (k + 2) = ef + j / (k + 2) := by
  ring

/-- When fusion with a local spin 1/2 takes the tower spin from j to j − 1/2, the free level ef becomes ef − (j+1)/(k+2), measured from the fused ground level. -/
theorem fused_level_when_spin_falls_by_half (j k ef : ℝ) (hj : 0 < j) (hk : 0 < k) (hef : 0 < ef) :
    ef + ((j - 1 / 2) * (j + 1 / 2) - j * (j + 1) - 3 / 4) / (k + 2) = ef - (j + 1) / (k + 2) := by
  ring

/-- For one added electron fused with a local spin 1/2 to spin 0, the charge and flavour energies minus the fused ground energy equal (k−1)/(2(k+2)). -/
theorem one_electron_singlet_level (k : ℝ) (hk : 0 < k) :
    1 / (4 * k) + (k ^ 2 - 1) / (2 * k * (k + 2)) - 3 / (4 * (k + 2)) = (k - 1) / (2 * (k + 2)) := by
  field_simp
  ring

/-- For two channels and a local spin 1, replacing the tower spin j by 1 − j turns the free level ef into ef − j + 1/2, with no fused ground energy subtracted. -/
theorem two_channel_level_fused_with_spin_one (j ef : ℝ) (hj : 0 < j) (hef : 0 < ef) :
    ef + ((1 - j) * (2 - j) - j * (j + 1)) / 4 = ef - j + 1 / 2 := by
  ring

/-- The charge energy x²/(4k) plus the potential's shift −x·d/π equals a parabola in the charge x with the same curvature, centred at 2k·d/π and lowered by k·d²/π². -/
theorem potential_displaces_charge_parabola (k x d : ℝ) (hk : 0 < k) (hx : 0 < x) (hd : 0 < d) :
    x ^ 2 / (4 * k) - x * d / π = (x - 2 * k * d / π) ^ 2 / (4 * k) - k * d ^ 2 / π ^ 2 := by
  field_simp
  ring

end FiniteSizeLevelsOfTheMultichannel
